import Mathlib

/-!
# Crystal growth from a melt with heat conduction and interface kinetics in series

A flat interface separates a crystal from its melt. The crystal has length y1 from a cold plane at fixed temperature to the interface, and constant thermal conductivity k1. Heat flows along one dimension, and the temperature profile in the crystal is quasi-steady, hence linear. Melt and crystal have equal densities and equal heat capacities per volume. L1 is the latent heat released per volume of crystal formed, and d1 is the melting temperature minus the cold-plane temperature. The interface speed, positive for crystal growth, is mu1 times the undercooling of the interface below the melting temperature. This speed is vs if the melt sends no heat to the interface, and vq if it sends the heat flux q1.
-/

open Real

namespace CrystalGrowthFromAMeltWith

/-- At the growth speed vs, the heat flux conducted through the crystal equals the latent heat released per unit area and time. -/
theorem conducted_flux_eq_latent_heat_flux (y1 k1 mu1 L1 d1 vs : ℝ) (hy1 : 0 < y1) (hk1 : 0 < k1) (hmu1 : 0 < mu1) (hL1 : 0 < L1)
    (hd1 : 0 < d1) (evs : vs = d1 / (1 / mu1 + L1 * y1 / k1)) :
    k1 * (d1 - vs / mu1) / y1 = L1 * vs := by
  subst evs
  field_simp
  ring

/-- At the interface speed vq, the heat flux conducted through the crystal equals the latent heat released per unit area and time plus the heat flux from the melt. -/
theorem conducted_flux_eq_latent_heat_flux_add_melt_flux (y1 k1 mu1 L1 d1 q1 vq : ℝ) (hy1 : 0 < y1) (hk1 : 0 < k1) (hmu1 : 0 < mu1) (hL1 : 0 < L1)
    (hd1 : 0 < d1) (hq1 : 0 < q1) (evq : vq = (d1 - q1 * y1 / k1) / (1 / mu1 + L1 * y1 / k1)) :
    k1 * (d1 - vq / mu1) / y1 = L1 * vq + q1 := by
  subst evq
  field_simp
  ring

/-- The derivative of the growth speed with respect to the crystal length y1 is −(vs/y1)·B/(1 + B). Here B = L1·mu1·y1/k1 is the ratio of the thermal resistance L1·y1/k1 to the kinetic resistance 1/mu1. -/
theorem deriv_growth_speed_wrt_crystal_length (y1 k1 mu1 L1 d1 vs : ℝ) (hy1 : 0 < y1) (hk1 : 0 < k1) (hmu1 : 0 < mu1) (hL1 : 0 < L1)
    (hd1 : 0 < d1) (evs : vs = d1 / (1 / mu1 + L1 * y1 / k1)) :
    deriv (fun y1 ↦ d1 / (1 / mu1 + L1 * y1 / k1)) y1 = (-(vs / y1)) * (L1 * mu1 * y1 / k1) / (1 + L1 * mu1 * y1 / k1) := by
  subst evs
  have hder : HasDerivAt (fun y1 ↦ d1 / (1 / mu1 + L1 * y1 / k1)) _ y1 :=
    (hasDerivAt_const _ d1).fun_div ((((hasDerivAt_id' _).const_mul L1).div_const k1).const_add (1 / mu1)) (by positivity)
  rw [hder.deriv]
  field_simp
  ring

end CrystalGrowthFromAMeltWith
